import Mathlib

/-!
# Capture and emission of a gate-oxide defect in time-dependent defect spectroscopy

A defect in a transistor's gate oxide is either empty or charged and switches at constant rates, whatever its history. It starts empty. Under a stress voltage it captures a carrier at the rate 1/tc, where tc is the capture time; th is the time spent under stress. The emission rate during stress is either zero or k > 0. After the switch to a recovery voltage, capture stops and a charged defect emits at the rate 1/te, where te is the emission time constant; t is the time since the switch. A defect charged at t = 0 is still charged at time t with probability exp(−t/te). Emissions are plotted on a logarithmic time axis with the coordinate x = ln(t/te), so that exp(x) = t/te. The theorems compute derivatives of the probabilities and of the emission density in this model.
-/

open Real

namespace CaptureAndEmissionOfAGate

/-- The charging probability without emission during stress, p = 1 − exp(−th/tc), satisfies the rate equation dp/d(th) = (1 − p)/tc. -/
theorem charging_probability_solves_capture_rate_equation (tc th : ℝ) (htc : 0 < tc) (hth : 0 < th) :
    deriv (fun th ↦ 1 - exp ((-th) / tc)) th = (1 - (1 - exp ((-th) / tc))) / tc := by
  have hder : HasDerivAt (fun th ↦ 1 - exp ((-th) / tc)) _ th :=
    ((hasDerivAt_id' _).fun_neg.div_const tc).exp.const_sub 1
  rw [hder.deriv]
  ring

/-- With emission at the rate k during stress and λ = 1/tc + k, the charging probability p = [1 − exp(−λ·th)]/(λ·tc) satisfies the rate equation dp/d(th) = 1/tc − λ·p. -/
theorem charging_probability_solves_rate_equation_with_emission (tc k th : ℝ) (htc : 0 < tc) (hk : 0 < k) (hth : 0 < th) :
    deriv (fun th ↦ (1 - exp ((-(1 / tc + k)) * th)) / ((1 / tc + k) * tc)) th = 1 / tc - (1 / tc + k) * (1 - exp ((-(1 / tc + k)) * th)) / ((1 / tc + k) * tc) := by
  have hder : HasDerivAt (fun th ↦ (1 - exp ((-(1 / tc + k)) * th)) / ((1 / tc + k) * tc)) _ th :=
    (((hasDerivAt_id' _).const_mul (-(1 / tc + k))).exp.const_sub 1).div_const ((1 / tc + k) * tc)
  rw [hder.deriv]
  field_simp
  ring

/-- The emission density per unit time, which is minus the derivative of the survival probability exp(−t/te) with respect to t, equals exp(−t/te)/te. -/
theorem emission_density_from_survival_probability (t te : ℝ) (ht : 0 < t) (hte : 0 < te) :
    -deriv (fun t ↦ exp ((-t) / te)) t = exp ((-t) / te) / te := by
  have hder : HasDerivAt (fun t ↦ exp ((-t) / te)) _ t :=
    ((hasDerivAt_id' _).fun_neg.div_const te).exp
  rw [hder.deriv]
  ring

/-- The probability 1 − exp(−exp(x)) that a charged defect has emitted by the logarithmic time x has the derivative exp(x − exp(x)) with respect to x. This is the emission density per unit x. -/
theorem emission_density_on_log_time_axis (x : ℝ) :
    deriv (fun x ↦ 1 - exp (-exp x)) x = exp (x - exp x) := by
  have hder : HasDerivAt (fun x ↦ 1 - exp (-exp x)) _ x :=
    (hasDerivAt_id' _).exp.fun_neg.exp.const_sub 1
  rw [hder.deriv]
  simp only [Real.exp_add, Real.exp_sub, Real.exp_neg]
  field_simp

/-- The derivative of the emission density exp(x − exp(x)) with respect to x equals the density itself multiplied by 1 − exp(x). -/
theorem slope_of_log_time_emission_density (x : ℝ) :
    deriv (fun x ↦ exp (x - exp x)) x = (1 - exp x) * exp (x - exp x) := by
  have hder : HasDerivAt (fun x ↦ exp (x - exp x)) _ x :=
    ((hasDerivAt_id' _).fun_sub (hasDerivAt_id' _).exp).exp
  rw [hder.deriv]
  ring

end CaptureAndEmissionOfAGate
